import Mathlib

/-!
# Response of the vacancy concentration in palladium to hydrogen

Hydrogen occupies octahedral sites of fcc palladium, at most one atom per site and without H–H interaction. Each isolated vacancy turns its six neighbouring sites into traps. The vacant fraction c of lattice sites is taken to obey ln c = −g1/t1 + 6 ln(1 + zz·bb) − 5 ln(1 + zz).

Here t1 is kT, s1 is 1/kT, g1 the vacancy formation enthalpy without hydrogen, mu1 the hydrogen chemical potential, e1 the enthalpy of H on an ordinary site, B1 the binding energy of a trap relative to an ordinary site, zz = exp((mu1 − e1)/t1) and bb = exp(B1/t1).

For pressure changes, p1 is the pressure above a reference at which g1 and zz are taken, v1 the vacancy formation volume, and w1 half the volume of a fluid H₂ molecule minus the volume an H atom adds to the metal, all volumes constant.
-/

open Real

namespace ResponseOfTheVacancyConcentrationIn

/-- At fixed temperature, kT times the derivative of the hydrogen part of ln c with respect to the chemical potential is six times the trap occupancy minus five times the ordinary-site occupancy. -/
theorem chemical_potential_derivative_eq_excess_hydrogen (t1 e1 mu1 B1 : ℝ) (ht1 : 0 < t1) (he1 : 0 < e1) (hmu1 : 0 < mu1) (hB1 : 0 < B1) :
    t1 * deriv (fun mu1 ↦ 6 * log (1 + exp ((mu1 - e1 + B1) / t1)) - 5 * log (1 + exp ((mu1 - e1) / t1))) mu1 = 6 * exp ((mu1 - e1 + B1) / t1) / (1 + exp ((mu1 - e1 + B1) / t1)) - 5 * exp ((mu1 - e1) / t1) / (1 + exp ((mu1 - e1) / t1)) := by
  have hder : HasDerivAt (fun mu1 ↦ 6 * log (1 + exp ((mu1 - e1 + B1) / t1)) - 5 * log (1 + exp ((mu1 - e1) / t1))) _ mu1 :=
    (((((((hasDerivAt_id' _).sub_const e1).add_const B1).div_const t1).exp.const_add 1).log (by positivity)).const_mul 6).fun_sub ((((((hasDerivAt_id' _).sub_const e1).div_const t1).exp.const_add 1).log (by positivity)).const_mul 5)
  rw [hder.deriv]
  field_simp

/-- At fixed temperature and zz, kT times the derivative of the trap part of ln c with respect to the binding energy is six times the trap occupancy. -/
theorem binding_energy_derivative_eq_trapped_hydrogen (zz t1 B1 : ℝ) (hzz : 0 < zz) (ht1 : 0 < t1) (hB1 : 0 < B1) :
    t1 * deriv (fun B1 ↦ 6 * log (1 + zz * exp (B1 / t1))) B1 = 6 * zz * exp (B1 / t1) / (1 + zz * exp (B1 / t1)) := by
  have hder : HasDerivAt (fun B1 ↦ 6 * log (1 + zz * exp (B1 / t1))) _ B1 :=
    (((((hasDerivAt_id' _).div_const t1).exp.const_mul zz).const_add 1).log (by positivity)).const_mul 6
  rw [hder.deriv]
  field_simp

/-- At fixed temperature, kT times the derivative of ln c with respect to pressure is w1 times the excess hydrogen per vacancy, minus the vacancy formation volume. The excess is six times the trap occupancy minus five times the ordinary-site occupancy. -/
theorem pressure_derivative_eq_excess_volume_gain_sub_formation_volume (zz bb t1 g1 p1 v1 w1 : ℝ) (hzz : 0 < zz) (hbb : 0 < bb) (ht1 : 0 < t1) (hg1 : 0 < g1)
    (hp1 : 0 < p1) (hv1 : 0 < v1) (hw1 : 0 < w1) :
    t1 * deriv (fun p1 ↦ (-(g1 + p1 * v1)) / t1 + 6 * log (1 + zz * bb * exp (w1 * p1 / t1)) - 5 * log (1 + zz * exp (w1 * p1 / t1))) p1 = w1 * (6 * zz * bb * exp (w1 * p1 / t1) / (1 + zz * bb * exp (w1 * p1 / t1)) - 5 * zz * exp (w1 * p1 / t1) / (1 + zz * exp (w1 * p1 / t1))) - v1 := by
  have hder : HasDerivAt (fun p1 ↦ (-(g1 + p1 * v1)) / t1 + 6 * log (1 + zz * bb * exp (w1 * p1 / t1)) - 5 * log (1 + zz * exp (w1 * p1 / t1))) _ p1 :=
    (((((hasDerivAt_id' _).mul_const v1).const_add g1).fun_neg.div_const t1).fun_add (((((((hasDerivAt_id' _).const_mul w1).div_const t1).exp.const_mul (zz * bb)).const_add 1).log (by positivity)).const_mul 6)).fun_sub (((((((hasDerivAt_id' _).const_mul w1).div_const t1).exp.const_mul zz).const_add 1).log (by positivity)).const_mul 5)
  rw [hder.deriv]
  field_simp
  ring

/-- At fixed zz, the derivative of ln c with respect to 1/kT is minus the difference between the vacancy formation enthalpy and the binding energy of the trapped hydrogen, which is six times the trap occupancy times B1. -/
theorem inverse_temperature_derivative_eq_neg_formation_enthalpy_sub_binding (zz B1 g1 s1 : ℝ) (hzz : 0 < zz) (hB1 : 0 < B1) (hg1 : 0 < g1) (hs1 : 0 < s1) :
    deriv (fun s1 ↦ (-g1) * s1 + 6 * log (1 + zz * exp (B1 * s1)) - 5 * log (1 + zz)) s1 = -(g1 - 6 * B1 * zz * exp (B1 * s1) / (1 + zz * exp (B1 * s1))) := by
  have hder : HasDerivAt (fun s1 ↦ (-g1) * s1 + 6 * log (1 + zz * exp (B1 * s1)) - 5 * log (1 + zz)) _ s1 :=
    (((hasDerivAt_id' _).const_mul (-g1)).fun_add ((((((hasDerivAt_id' _).const_mul B1).exp.const_mul zz).const_add 1).log (by positivity)).const_mul 6)).sub_const (5 * log (1 + zz))
  rw [hder.deriv]
  ring

end ResponseOfTheVacancyConcentrationIn
